import Mathlib

/-!
# Impact ionisation and hole heating in a SiGe-channel pMOSFET

In a SiGe-channel pMOSFET, hot holes cause impact ionisation near the drain. The lateral field is Em·exp(x/lc), with x pointing towards the drain and x = 0 at the drain end. Holes have constant velocity v and energy relaxation time τ; lw = 5vτ/3, gs = 2q/(5k) with elementary charge q and Boltzmann constant k, and ths is the hole temperature minus the lattice temperature. Vo is the gate overdrive, Lx the gate length, Ex the field at velocity saturation, Vx the saturation voltage and Vs the drain voltage minus Vx, all magnitudes. The ionisation coefficient is As·exp(−Bs/F), with F the uniform field giving the same hole temperature. Ms is the substrate current over the drain current, approximated for large us = Bs·(lc + lw)/Vs. Ks is Bs·lw, and u2 is us written with Ks.
-/

open Real

namespace ImpactIonisationAndHoleHeatingIn

/-- In the exponentially growing field, the hole temperature excess ths = gs·Em·exp(x/lc)·lc·lw/(lc + lw) satisfies the energy balance: its derivative with respect to x plus ths/lw equals gs times the local field. -/
theorem hole_temperature_satisfies_energy_balance (x lc lw Em gs ths : ℝ) (hlc : 0 < lc) (hlw : 0 < lw) (hEm : 0 < Em) (hgs : 0 < gs)
    (eths : ths = gs * Em * exp (x / lc) * lc * lw / (lc + lw)) :
    deriv (fun x ↦ gs * Em * exp (x / lc) * lc * lw / (lc + lw)) x + ths / lw = gs * Em * exp (x / lc) := by
  subst eths
  have hder : HasDerivAt (fun x ↦ gs * Em * exp (x / lc) * lc * lw / (lc + lw)) _ x :=
    (((((hasDerivAt_id' _).div_const lc).exp.const_mul (gs * Em)).mul_const lc).mul_const lw).div_const (lc + lw)
  rw [hder.deriv]
  field_simp
  ring

/-- The closed form of the current ratio, Ms = (As/Bs)·lc/(lc + lw)·Vs·exp(−us), equals As·lc·exp(−us)/us. -/
theorem current_ratio_in_terms_of_us (lc lw Vs As Bs us Ms : ℝ) (hlc : 0 < lc) (hlw : 0 < lw) (hVs : 0 < Vs) (hAs : 0 < As)
    (hBs : 0 < Bs) (eus : us = Bs * (lc + lw) / Vs)
    (eMs : Ms = As / Bs * (lc / (lc + lw)) * Vs * exp (-us)) :
    Ms = As * lc * exp (-us) / us := by
  subst eMs eus
  field_simp

/-- For the closed form of Ms, the derivative of ln(Ms/Vs) with respect to Vs, multiplied by Vs², equals Bs·(lc + lw). -/
theorem slope_of_log_current_ratio_over_voltage (lc lw Vs As Bs : ℝ) (hlc : 0 < lc) (hlw : 0 < lw) (hVs : 0 < Vs) (hAs : 0 < As)
    (hBs : 0 < Bs) :
    Vs ^ 2 * deriv (fun Vs ↦ log (As / Bs * (lc / (lc + lw)) * Vs * exp (-(Bs * (lc + lw) / Vs)) / Vs)) Vs = Bs * (lc + lw) := by
  have hder : HasDerivAt (fun Vs ↦ log (As / Bs * (lc / (lc + lw)) * Vs * exp (-(Bs * (lc + lw) / Vs)) / Vs)) _ Vs :=
    ((((hasDerivAt_id' _).const_mul (As / Bs * (lc / (lc + lw)))).fun_mul ((hasDerivAt_const _ (Bs * (lc + lw))).fun_div (hasDerivAt_id' _) (by positivity)).fun_neg.exp).fun_div (hasDerivAt_id' _) (by positivity)).log (by positivity)
  rw [hder.deriv]
  field_simp
  ring

/-- With Vx = Vo·Ex·Lx/(Vo + Ex·Lx), the current integrated along the channel equals the current at its saturated end. Both are written without their common factors. -/
theorem saturation_voltage_matches_channel_currents (Vo Ex Lx Vx : ℝ) (hVo : 0 < Vo) (hEx : 0 < Ex) (hLx : 0 < Lx)
    (eVx : Vx = Vo * Ex * Lx / (Vo + Ex * Lx)) :
    (Vo * Vx - Vx ^ 2 / 2) / (Lx + Vx / Ex) = (Vo - Vx) * Ex / 2 := by
  subst eVx
  field_simp
  ring

/-- The logarithmic derivative of the closed-form current ratio with respect to ln Vs is 1 + us, at fixed lc, lw, As and Bs. -/
theorem log_response_of_current_ratio_to_voltage (lc lw Vs As Bs us : ℝ) (hlc : 0 < lc) (hlw : 0 < lw) (hVs : 0 < Vs) (hAs : 0 < As)
    (hBs : 0 < Bs) (eus : us = Bs * (lc + lw) / Vs) :
    Vs * deriv (fun Vs ↦ log (As / Bs * (lc / (lc + lw)) * Vs * exp (-(Bs * (lc + lw) / Vs)))) Vs = 1 + us := by
  subst eus
  have hder : HasDerivAt (fun Vs ↦ log (As / Bs * (lc / (lc + lw)) * Vs * exp (-(Bs * (lc + lw) / Vs)))) _ Vs :=
    (((hasDerivAt_id' _).const_mul (As / Bs * (lc / (lc + lw)))).fun_mul ((hasDerivAt_const _ (Bs * (lc + lw))).fun_div (hasDerivAt_id' _) (by positivity)).fun_neg.exp).log (by positivity)
  rw [hder.deriv]
  field_simp
  ring

/-- The logarithmic derivative of the closed-form current ratio with respect to ln lc is (lw − us·lc)/(lc + lw), at fixed lw, Vs, As and Bs. -/
theorem log_response_of_current_ratio_to_field_length (lc lw Vs As Bs us : ℝ) (hlc : 0 < lc) (hlw : 0 < lw) (hVs : 0 < Vs) (hAs : 0 < As)
    (hBs : 0 < Bs) (eus : us = Bs * (lc + lw) / Vs) :
    lc * deriv (fun lc ↦ log (As / Bs * (lc / (lc + lw)) * Vs * exp (-(Bs * (lc + lw) / Vs)))) lc = (lw - us * lc) / (lc + lw) := by
  subst eus
  have hder : HasDerivAt (fun lc ↦ log (As / Bs * (lc / (lc + lw)) * Vs * exp (-(Bs * (lc + lw) / Vs)))) _ lc :=
    (((((hasDerivAt_id' _).fun_div ((hasDerivAt_id' _).add_const lw) (by positivity)).const_mul (As / Bs)).mul_const Vs).fun_mul ((((hasDerivAt_id' _).add_const lw).const_mul Bs).div_const Vs).fun_neg.exp).log (by positivity)
  rw [hder.deriv]
  field_simp
  ring

end ImpactIonisationAndHoleHeatingIn
